import Mathlib

/-!
# Charging of an ion-conducting film between blocking contacts

A film with dilute mobile ions fills −l < x < l between contacts that pass no ions. A charge-free compact layer of thickness b, with the film's permittivity, separates it from each contact; a is the Debye length.

For small potentials, a charge mode is considered whose charge density divided by the permittivity is sinh(k x), up to a constant amplitude; k is assumed real and positive. Its potential, on the same scale, is −sinh(k x)/k² + cosh(k l) (1 − k² a²) x/k. Zero ion flux at x = l requires a potential gradient of −a² times the gradient of sinh(k x).

The last theorem concerns a diffuse layer of positive and negative ions with opposite, equal charges and Boltzmann-distributed concentrations. With V the thermal energy divided by the charge of a positive ion, q > 0 is the magnitude of the layer charge per area in units of permittivity · V/a, and 2 arsinh(q/2) is the voltage drop across the layer in units of V.
-/

open Real

namespace ChargingOfAnIonConductingFilm

/-- At the film edge x = l, the potential of the mode has the gradient −a² k cosh(k l), as zero ion flux requires. -/
theorem mode_potential_gradient_at_film_edge (k a l : ℝ) (hk : 0 < k) (ha : 0 < a) (hl : 0 < l) :
    deriv (fun x ↦ (-sinh (k * x)) / k ^ 2 + cosh (k * l) * (1 - k ^ 2 * a ^ 2) * x / k) l = (-a ^ 2) * k * cosh (k * l) := by
  have hder : HasDerivAt (fun x ↦ (-sinh (k * x)) / k ^ 2 + cosh (k * l) * (1 - k ^ 2 * a ^ 2) * x / k) _ l :=
    (((hasDerivAt_id' _).const_mul k).sinh.fun_neg.div_const (k ^ 2)).fun_add (((hasDerivAt_id' _).const_mul (cosh (k * l) * (1 - k ^ 2 * a ^ 2))).div_const k)
  rw [hder.deriv]
  field_simp
  ring

/-- The potential of the mode at the contact, outside the compact layer, equals cosh(k l)/k² times k l − tanh(k l) − k³ a² (l + b). -/
theorem mode_potential_at_contact (k a b l : ℝ) (hk : 0 < k) (ha : 0 < a) (hb : 0 < b) (hl : 0 < l) :
    (-sinh (k * l)) / k ^ 2 + cosh (k * l) * (1 - k ^ 2 * a ^ 2) * l / k + b * deriv (fun x ↦ (-sinh (k * x)) / k ^ 2 + cosh (k * l) * (1 - k ^ 2 * a ^ 2) * x / k) l = cosh (k * l) / k ^ 2 * (k * l - tanh (k * l) - k ^ 3 * a ^ 2 * (l + b)) := by
  have hder : HasDerivAt (fun x ↦ (-sinh (k * x)) / k ^ 2 + cosh (k * l) * (1 - k ^ 2 * a ^ 2) * x / k) _ l :=
    (((hasDerivAt_id' _).const_mul k).sinh.fun_neg.div_const (k ^ 2)).fun_add (((hasDerivAt_id' _).const_mul (cosh (k * l) * (1 - k ^ 2 * a ^ 2))).div_const k)
  rw [hder.deriv]
  simp only [Real.sinh_eq, Real.cosh_eq, Real.tanh_eq_sinh_div_cosh]
  field_simp
  ring

/-- The derivative of the voltage drop across the diffuse layer with respect to the layer charge q is one over the hyperbolic cosine of half the drop. -/
theorem deriv_diffuse_layer_drop_wrt_charge (q : ℝ) (hq : 0 < q) :
    deriv (fun q ↦ 2 * arsinh (q / 2)) q = 1 / cosh (arsinh (q / 2)) := by
  have hder : HasDerivAt (fun q ↦ 2 * arsinh (q / 2)) _ q :=
    ((hasDerivAt_id' _).div_const 2).arsinh.const_mul 2
  rw [hder.deriv]
  simp
  ring

end ChargingOfAnIonConductingFilm
